import Mathlib

/-!
# Recalescence of an undercooled droplet: enthalpy balance, entropy slope and relaxation time

A droplet of pure melt, undercooled to T0s below its melting temperature Ts, freezes adiabatically at constant pressure; surface and strain energies are neglected. Per unit mass, Ls is the latent heat and cs the constant heat capacity of both phases. At solid mass fraction fs, the mean temperature is Tf = T0s + fs·Ls/cs. Enthalpy is zero for the solid at Ts.

In a growth model, the droplet has radius aa and a concentric solid core of radius Rs. Both phases have density rhos, ks is the smaller of their thermal conductivities, and mus is the interface speed per unit interface undercooling. The time tauR enters the bound dy/dt ≤ −y/tauR on the normalised root-mean-square undercooling y. That bound, obtained from heat conduction and the interface conditions, is not proved here.
-/

open Real

namespace RecalescenceOfAnUndercooledDropletEnthalpy

/-- With solid fraction fs and mean temperature Tf = T0s + fs·Ls/cs, the enthalpy per unit mass, (1 − fs)·Ls + cs·(Tf − Ts), equals that of the initial undercooled liquid, Ls − cs·(Ts − T0s). -/
theorem enthalpy_at_mean_temperature_eq_initial_enthalpy (cs Ls Ts T0s fs Tf : ℝ) (hcs : 0 < cs) (hLs : 0 < Ls) (hTs : 0 < Ts) (hT0s : 0 < T0s)
    (hfs : 0 < fs) (eTf : Tf = T0s + fs * Ls / cs) :
    (1 - fs) * Ls + cs * (Tf - Ts) = Ls - cs * (Ts - T0s) := by
  subst eTf
  field_simp
  ring

/-- The entropy gain per unit mass at uniform temperature Tf, given by cs·log(1 + fs·Ls/(cs·T0s)) − fs·Ls/Ts, has the derivative Ls·(1/Tf − 1/Ts) with respect to the solid fraction fs. -/
theorem deriv_entropy_gain_wrt_solid_fraction (cs Ls Ts T0s fs Tf : ℝ) (hcs : 0 < cs) (hLs : 0 < Ls) (hTs : 0 < Ts) (hT0s : 0 < T0s)
    (hfs : 0 < fs) (eTf : Tf = T0s + fs * Ls / cs) :
    deriv (fun fs ↦ cs * log (1 + fs * Ls / (cs * T0s)) - fs * Ls / Ts) fs = Ls * (1 / Tf - 1 / Ts) := by
  subst eTf
  have hder : HasDerivAt (fun fs ↦ cs * log (1 + fs * Ls / (cs * T0s)) - fs * Ls / Ts) _ fs :=
    ((((((hasDerivAt_id' _).mul_const Ls).div_const (cs * T0s)).const_add 1).log (by positivity)).const_mul cs).fun_sub (((hasDerivAt_id' _).mul_const Ls).div_const Ts)
  rw [hder.deriv]
  field_simp

/-- At solid fraction 1, the temperature T0s + fs·Ls/cs equals the melting temperature Ts minus the difference between the initial undercooling Ts − T0s and Ls/cs. -/
theorem temperature_at_complete_freezing (cs Ls Ts T0s : ℝ) (hcs : 0 < cs) (hLs : 0 < Ls) (hTs : 0 < Ts) (hT0s : 0 < T0s) :
    T0s + 1 * Ls / cs = Ts - (Ts - T0s - Ls / cs) := by
  ring

/-- With the droplet volume V = 4π·aa³/3 and b = 4π·Rs²·rhos·Ls·mus, the expression rhos·cs·(V/b + aa³/(3·Rs·ks)) equals tauR, the sum of the interface-kinetics term cs·aa³/(3·Ls·mus·Rs²) and the conduction term rhos·cs·aa³/(3·ks·Rs). -/
theorem relaxation_time_eq_kinetic_plus_conduction_term (cs Ls Rs aa ks rhos mus tauR : ℝ) (hcs : 0 < cs) (hLs : 0 < Ls) (hRs : 0 < Rs)
    (haa : 0 < aa) (hks : 0 < ks) (hrhos : 0 < rhos) (hmus : 0 < mus)
    (etauR : tauR = cs * aa ^ 3 / (3 * Ls * mus * Rs ^ 2) + rhos * cs * aa ^ 3 / (3 * ks * Rs)) :
    rhos * cs * (4 * π * aa ^ 3 / 3 / (4 * π * Rs ^ 2 * rhos * Ls * mus) + aa ^ 3 / (3 * Rs * ks)) = tauR := by
  subst etauR
  field_simp

end RecalescenceOfAnUndercooledDropletEnthalpy
